import Mathlib

/-!
# Boron–gallium strain compensation in germanium: hole contribution and buried misfit peak

Germanium is co-doped with boron and gallium, and its lattice misfit is taken as linear in their concentrations. By atomic size alone, boron contributes misfit −A and gallium +B per unit concentration (A, B > 0). Each dopant atom supplies one hole, and holes add misfit h per unit concentration. The misfit then vanishes at the boron-to-gallium concentration ratio (B+h)/(A−h).

During drive-in, both dopants diffuse from thin sources at a sealed surface with constant, independent diffusivities, giving Gaussian profiles. The variable z is the boron diffusivity divided by the gallium diffusivity, with 0 < z < 1 in the model. If the doses cancel the misfit at the surface, a buried peak remains. Its height, divided by gallium's misfit contribution at the surface, is G = (1−z)·z^(z/(1−z)). Thus log G = log(1−z) + z·log(z)/(1−z), where log is the natural logarithm.
-/

open Real

namespace BoronGalliumStrainCompensationInGermanium

/-- The derivative of the compensating boron-to-gallium ratio (B+h)/(A−h) with respect to the hole misfit coefficient h, taken at h = 0, is (B/A)·(1/B + 1/A). -/
theorem compensation_ratio_deriv_at_zero_hole_coefficient (A B : ℝ) (hA : 0 < A) (hB : 0 < B) (hne : A - 0 ≠ 0) :
    deriv (fun h ↦ (B + h) / (A - h)) 0 = B / A * (1 / B + 1 / A) := by
  have hder : HasDerivAt (fun h ↦ (B + h) / (A - h)) _ 0 :=
    ((hasDerivAt_id' _).const_add B).fun_div ((hasDerivAt_id' _).const_sub A) (by positivity)
  rw [hder.deriv]
  field_simp
  ring

/-- For a positive diffusivity ratio z ≠ 1, the derivative of log(1−z) + z·log(z)/(1−z) with respect to z is log(z)/(1−z)². For z < 1, the differentiated expression is log G, the logarithm of the scaled buried misfit peak. -/
theorem log_peak_misfit_deriv_wrt_diffusivity_ratio (z : ℝ) (hz : 0 < z) (hne : 1 - z ≠ 0) (hne1 : (1 - z) ^ 2 ≠ 0) :
    deriv (fun z ↦ log (1 - z) + z * log z / (1 - z)) z = log z / (1 - z) ^ 2 := by
  have hder : HasDerivAt (fun z ↦ log (1 - z) + z * log z / (1 - z)) _ z :=
    (((hasDerivAt_id' _).const_sub 1).log hne).fun_add (((hasDerivAt_id' _).fun_mul ((hasDerivAt_id' _).log (by positivity))).fun_div ((hasDerivAt_id' _).const_sub 1) hne)
  rw [hder.deriv]
  field_simp
  ring

end BoronGalliumStrainCompensationInGermanium
